import Mathlib

/-!
# Strain and curvature of a wafer bowed by a stressed film

A thin, uniform film of negligible stiffness covers one face of an initially flat, weightless, isotropic wafer with thickness hs, Young modulus Es, Poisson ratio nus and biaxial modulus Ms = Es/(1 − nus). Fs is the film force per unit length (stress times film thickness), here positive, meaning tensile. Strains are measured from the bare wafer, and curvature is positive when the wafer is concave toward the film.

The small-bow balances of force and moment give the mid-plane strain es = −Fs/(Ms·hs) and the free wafer's curvature Ks = 6·Fs/(Ms·hs²); both expressions are taken as hypotheses. A chuck that flattens the wafer without in-plane force removes the bending and leaves the strain es.

Beyond small bow, mid-plane stretching reduces the area-averaged curvature to Ks·(1 − qq), while the average mid-plane strain remains es. The relative correction qq enters here as an arbitrary positive number.
-/

open Real

namespace StrainAndCurvatureOfAWafer

/-- For small bow, the chucked strain es is one quarter of the free wafer's film-side surface strain es − Ks·hs/2. -/
theorem chucked_strain_is_quarter_of_free_surface_strain (hs Es Fs nus Ms Ks es : ℝ) (hhs : 0 < hs) (hEs : 0 < Es) (hFs : 0 < Fs) (hnus : 0 < nus)
    (hne : 1 - nus ≠ 0) (hne1 : Ms * hs ^ 2 ≠ 0) (hne2 : Ms * hs ≠ 0)
    (hne3 : es - Ks * hs / 2 ≠ 0) (eMs : Ms = Es / (1 - nus))
    (eKs : Ks = 6 * Fs / (Ms * hs ^ 2)) (ees : es = (-Fs) / (Ms * hs)) :
    es / (es - Ks * hs / 2) = 1 / 4 := by
  subst ees eKs eMs
  field_simp
  ring

/-- The chucked strain es equals −Ks·hs/6, where Ks is the small-bow curvature of the free wafer. -/
theorem chucked_strain_from_small_bow_curvature (hs Es Fs nus Ms Ks es : ℝ) (hhs : 0 < hs) (hEs : 0 < Es) (hFs : 0 < Fs) (hnus : 0 < nus)
    (hne : 1 - nus ≠ 0) (hne1 : Ms * hs ^ 2 ≠ 0) (hne2 : Ms * hs ≠ 0)
    (eMs : Ms = Es / (1 - nus)) (eKs : Ks = 6 * Fs / (Ms * hs ^ 2))
    (ees : es = (-Fs) / (Ms * hs)) :
    es = (-Ks) * hs / 6 := by
  subst ees eKs eMs
  field_simp

/-- With average mid-plane strain es and average curvature Ks·(1 − qq), the free wafer's average film-side strain es − Ks·(1 − qq)·hs/2 equals es·(4 − 3·qq). -/
theorem average_surface_strain_with_reduced_curvature (hs Es Fs nus qq Ms Ks es : ℝ) (hhs : 0 < hs) (hEs : 0 < Es) (hFs : 0 < Fs)
    (hnus : 0 < nus) (hqq : 0 < qq) (hne : 1 - nus ≠ 0) (hne1 : Ms * hs ^ 2 ≠ 0)
    (hne2 : Ms * hs ≠ 0) (eMs : Ms = Es / (1 - nus)) (eKs : Ks = 6 * Fs / (Ms * hs ^ 2))
    (ees : es = (-Fs) / (Ms * hs)) :
    es - Ks * (1 - qq) * hs / 2 = es * (4 - 3 * qq) := by
  subst ees eKs eMs
  field_simp
  ring

end StrainAndCurvatureOfAWafer
